import Mathlib

/-!
# Band shape and kurtosis of an A → T transition with linear Jahn–Teller coupling

A tetrahedral molecule undergoes a transition from a non-degenerate state to a triplet with linear Jahn–Teller coupling. Nuclei are frozen at Gaussian-distributed positions; transition amplitudes are constant.

The t₂ vibrations give off-diagonal couplings x, y, z, each with standard deviation sg. With these alone, the level shifts divided by √(x²+y²+z²) solve u³ − u = s, where s depends on the distortion's direction. The roots have magnitudes a ≤ ub ≤ uc; mm is the parameter m of the elliptic integral K(m) in the probability density of s.

Adding an e vibration gives diagonal elements, each with standard deviation tu. The band's second and fourth moments are then M₂ = tu² + 2sg² and M₄ = 3tu⁴ + 6tu²sg² + 10sg⁴. Its kurtosis M₄/M₂² is kw, and w = tu²/M₂ is the e vibration's share of M₂.
-/

open Real

namespace BandShapeAndKurtosisOfAn

/-- For a > 0, ub = (√(4 − 3a²) − a)/2 and uc = (√(4 − 3a²) + a)/2, the elliptic parameter mm = uc²(ub² − a²)/[ub²(uc² − a²)] satisfies 1 − mm = a²(uc² − ub²)/[ub²(uc² − a²)], provided the denominator is non-zero. -/
theorem complementary_elliptic_parameter_from_root_magnitudes (a ub uc mm : ℝ) (ha : 0 < a) (hne : ub ^ 2 * (uc ^ 2 - a ^ 2) ≠ 0)
    (eub : ub = (√(4 - 3 * a ^ 2) - a) / 2) (euc : uc = (√(4 - 3 * a ^ 2) + a) / 2)
    (emm : mm = uc ^ 2 * (ub ^ 2 - a ^ 2) / (ub ^ 2 * (uc ^ 2 - a ^ 2))) :
    1 - mm = a ^ 2 * (uc ^ 2 - ub ^ 2) / (ub ^ 2 * (uc ^ 2 - a ^ 2)) := by
  subst emm euc eub
  grind

/-- For positive sg and tu, the kurtosis expression (3tu⁴ + 6tu²sg² + 10sg⁴)/(tu² + 2sg²)² for combined e and t₂ coupling equals 5/2 − 2w + (5/2)w², where w = tu²/(tu² + 2sg²) is the e vibration's share of the second moment. -/
theorem kurtosis_in_terms_of_e_mode_share (sg tu : ℝ) (hsg : 0 < sg) (htu : 0 < tu) :
    5 / 2 - 2 * (tu ^ 2 / (tu ^ 2 + 2 * sg ^ 2)) + 5 * (tu ^ 2 / (tu ^ 2 + 2 * sg ^ 2)) ^ 2 / 2 = (3 * tu ^ 4 + 6 * tu ^ 2 * sg ^ 2 + 10 * sg ^ 4) / (tu ^ 2 + 2 * sg ^ 2) ^ 2 := by
  field_simp
  ring

/-- The kurtosis kw = 5/2 − 2w + (5/2)w² can be written as 21/10 + (5/2)(w − 2/5)². -/
theorem kurtosis_as_completed_square_in_e_mode_share (w kw : ℝ) (ekw : kw = 5 / 2 - 2 * w + 5 * w ^ 2 / 2) :
    kw = 21 / 10 + 5 * (w - 2 / 5) ^ 2 / 2 := by
  subst ekw
  ring

end BandShapeAndKurtosisOfAn
